import Mathlib

/-!
# One-mode identities for the thermal correlation function of a harmonic vibronic band

A molecule absorbs light between electronic states g and e with harmonic surfaces, in the Condon approximation, starting in thermal equilibrium. For one vibrational mode, w is the angular frequency in g and s that in e; without distortion both are w. The symbols u and v stand for exp(−iwτ_g) and exp(−isτ_e), where the correlation function at time t has τ_g = −t − iħ/(k_B T) and τ_e = t. The theorems take u and v real and positive, corresponding to imaginary τ_g and τ_e.

The oscillator propagators contain the coefficients p_g = w(1−u)/(1+u), q_g = w(1+u)/(1−u), p_e = s(1−v)/(1+v) and q_e = s(1+v)/(1−v). With P = p_g + p_e and Q = q_g + q_e, the correlation function is proportional to exp(−Φ)/√[PQ(1−u²)(1−v²)]. Here Φ = (K²/ħ)/(1/p_g + 1/p_e), and K is the mass-weighted displacement between the minima.
-/

open Real

namespace OneModeIdentitiesForTheThermal

/-- For a mode with the same frequency w in both states, the coefficient 1/(1/p_g + 1/p_e) of K²/ħ in Φ equals w(1−u)(1−v)/(2(1−uv)), for positive real u and v and nonzero denominators. -/
theorem undistorted_mode_displacement_exponent_coefficient (w u v : ℝ) (hw : 0 < w) (hu : 0 < u) (hv : 0 < v)
    (hne : (1 + u) / (w * (1 - u)) + (1 + v) / (w * (1 - v)) ≠ 0) (hne1 : w * (1 - u) ≠ 0)
    (hne2 : w * (1 - v) ≠ 0) (hne3 : 2 * (1 - u * v) ≠ 0) :
    1 / ((1 + u) / (w * (1 - u)) + (1 + v) / (w * (1 - v))) = w * (1 - u) * (1 - v) / (2 * (1 - u * v)) := by
  grind

/-- For a mode with frequency w in g and s in e, the product PQ(1−u²)(1−v²) equals (w+s)²(1−uv)² − (s−w)²(u−v)², for positive real u and v different from 1. -/
theorem distorted_mode_prefactor_radicand (w s u v : ℝ) (hw : 0 < w) (hs : 0 < s) (hu : 0 < u) (hv : 0 < v) (hne : 1 - u ≠ 0)
    (hne1 : 1 - v ≠ 0) :
    (w * (1 - u) / (1 + u) + s * (1 - v) / (1 + v)) * (w * (1 + u) / (1 - u) + s * (1 + v) / (1 - v)) * (1 - u ^ 2) * (1 - v ^ 2) = (w + s) ^ 2 * (1 - u * v) ^ 2 - (s - w) ^ 2 * (u - v) ^ 2 := by
  field_simp
  ring

end OneModeIdentitiesForTheThermal
